import Mathlib

/-!
# Transformed temperature for the cooling of hot electrons in a metal

Hot electrons in a metal film pass heat to the lattice, which is treated as a bath at constant temperature. The electron temperature is th and the lattice temperature is tl, both absolute, positive and different from each other. With thermal energies well above the phonon energies and a constant electronic density of states, the electrons cool at the rate dth/dt = −a (th − tl)/th, where t is time and a is a positive constant set by the electron–phonon coupling. Separating the variables for th > tl leads to the transformed temperature Θ = th + tl · log((th − tl)/tl), with log the natural logarithm, which falls linearly in time with slope −a. The theorems concern the derivatives of Θ with respect to th and tl.
-/

open Real

namespace TransformedTemperatureForTheCoolingOf

/-- At fixed lattice temperature, the derivative of the transformed temperature Θ with respect to the electron temperature is th/(th − tl). -/
theorem deriv_transformed_temperature_wrt_electron_temperature (th tl : ℝ) (hth : 0 < th) (htl : 0 < tl) (hne : th - tl ≠ 0) :
    deriv (fun th ↦ th + tl * log ((th - tl) / tl)) th = th / (th - tl) := by
  have hder : HasDerivAt (fun th ↦ th + tl * log ((th - tl) / tl)) _ th :=
    (hasDerivAt_id' _).fun_add (((((hasDerivAt_id' _).sub_const tl).div_const tl).log (by positivity)).const_mul tl)
  rw [hder.deriv]
  field_simp
  ring

/-- At fixed electron temperature, the derivative of the transformed temperature Θ with respect to the lattice temperature is log((th − tl)/tl) − th/(th − tl). -/
theorem deriv_transformed_temperature_wrt_lattice_temperature (th tl : ℝ) (hth : 0 < th) (htl : 0 < tl) (hne : th - tl ≠ 0) :
    deriv (fun tl ↦ th + tl * log ((th - tl) / tl)) tl = log ((th - tl) / tl) - th / (th - tl) := by
  have hder : HasDerivAt (fun tl ↦ th + tl * log ((th - tl) / tl)) _ tl :=
    ((hasDerivAt_id' _).fun_mul ((((hasDerivAt_id' _).const_sub th).fun_div (hasDerivAt_id' _) (by positivity)).log (by positivity))).const_add th
  rw [hder.deriv]
  field_simp
  ring

end TransformedTemperatureForTheCoolingOf
